import Mathlib

/-!
# Activity coefficients and dew curve of a binary HF–solvent film

A bulk liquid film of HF (1) and a solvent (2) condenses from an ideal vapour at fixed temperature T. The film contains n1 moles of HF and n2 of solvent; x = n1/(n1 + n2) is its HF mole fraction. Its molar Gibbs energy of mixing, divided by RT (R the gas constant), is x ln x + (1 − x) ln(1 − x) + e(x). The excess term e is taken either as et = x(1 − x)(a + bx), with constants a and b, or in the one-parameter Margules form em = ax(1 − x). The activity coefficients are defined by ln γᵢ = ∂[(n1 + n2)e]/∂nᵢ; lg1 and lg2 stand for ln γ₁ and ln γ₂. At the dew point, the HF partial pressure divided by its saturation pressure is r₁ = xγ₁. Primes denote d/dx; log is the natural logarithm.
-/

open Real

namespace ActivityCoefficientsAndDewCurveOf

/-- For positive n1 and n2, the derivative of the film's total ideal Gibbs energy of mixing, in units of RT, with respect to the amount of HF n1 at fixed n2 is ln x. -/
theorem ideal_mixing_deriv_n1_eq_log_mole_fraction (n1 n2 : ℝ) (hn1 : 0 < n1) (hn2 : 0 < n2) :
    deriv (fun n1 ↦ n1 * log (n1 / (n1 + n2)) + n2 * log (n2 / (n1 + n2))) n1 = log (n1 / (n1 + n2)) := by
  have hder : HasDerivAt (fun n1 ↦ n1 * log (n1 / (n1 + n2)) + n2 * log (n2 / (n1 + n2))) _ n1 :=
    ((hasDerivAt_id' _).fun_mul (((hasDerivAt_id' _).fun_div ((hasDerivAt_id' _).add_const n2) (by positivity)).log (by positivity))).fun_add ((((hasDerivAt_const _ n2).fun_div ((hasDerivAt_id' _).add_const n2) (by positivity)).log (by positivity)).const_mul n2)
  rw [hder.deriv]
  field_simp
  ring

/-- For e(x) = x(1 − x)(a + bx) and positive n1 and n2, the derivative of (n1 + n2)e with respect to the amount of solvent n2 at fixed n1, which is ln γ₂, equals e − x e′. -/
theorem two_parameter_excess_deriv_n2 (n1 n2 a b : ℝ) (hn1 : 0 < n1) (hn2 : 0 < n2) :
    deriv (fun n2 ↦ (n1 + n2) * (n1 / (n1 + n2) * (1 - n1 / (n1 + n2)) * (a + b * (n1 / (n1 + n2))))) n2 = n1 / (n1 + n2) * (1 - n1 / (n1 + n2)) * (a + b * (n1 / (n1 + n2))) - n1 / (n1 + n2) * deriv (fun x ↦ x * (1 - x) * (a + b * x)) (n1 / (n1 + n2)) := by
  have hder1 : HasDerivAt (fun n2 ↦ (n1 + n2) * (n1 / (n1 + n2) * (1 - n1 / (n1 + n2)) * (a + b * (n1 / (n1 + n2))))) _ n2 :=
    ((hasDerivAt_id' _).const_add n1).fun_mul ((((hasDerivAt_const _ n1).fun_div ((hasDerivAt_id' _).const_add n1) (by positivity)).fun_mul (((hasDerivAt_const _ n1).fun_div ((hasDerivAt_id' _).const_add n1) (by positivity)).const_sub 1)).fun_mul ((((hasDerivAt_const _ n1).fun_div ((hasDerivAt_id' _).const_add n1) (by positivity)).const_mul b).const_add a))
  have hder2 : HasDerivAt (fun x ↦ x * (1 - x) * (a + b * x)) _ (n1 / (n1 + n2)) :=
    ((hasDerivAt_id' _).fun_mul ((hasDerivAt_id' _).const_sub 1)).fun_mul (((hasDerivAt_id' _).const_mul b).const_add a)
  rw [hder1.deriv, hder2.deriv]
  field_simp
  ring

/-- For e(x) = x(1 − x)(a + bx), with ln γ₁ = e + (1 − x)e′ and ln γ₂ = e − x e′, the weighted sum x ln γ₁ + (1 − x) ln γ₂ equals e. -/
theorem weighted_log_activity_coefficients_eq_excess (x a b et lg1 lg2 : ℝ) (hx : 0 < x) (eet : et = x * (1 - x) * (a + b * x))
    (elg1 : lg1 = et + (1 - x) * deriv (fun x ↦ x * (1 - x) * (a + b * x)) x)
    (elg2 : lg2 = et - x * deriv (fun x ↦ x * (1 - x) * (a + b * x)) x) :
    x * lg1 + (1 - x) * lg2 = et := by
  subst elg2 elg1 eet
  have hder : HasDerivAt (fun x ↦ x * (1 - x) * (a + b * x)) _ x :=
    ((hasDerivAt_id' _).fun_mul ((hasDerivAt_id' _).const_sub 1)).fun_mul (((hasDerivAt_id' _).const_mul b).const_add a)
  rw [hder.deriv]
  ring

/-- For the one-parameter Margules form, the expression e + (1 − x)e′ for ln γ₁ of HF equals a(1 − x)². -/
theorem margules_log_activity_coefficient_hf (x a em : ℝ) (hx : 0 < x) (eem : em = a * x * (1 - x)) :
    em + (1 - x) * deriv (fun x ↦ a * x * (1 - x)) x = a * (1 - x) ^ 2 := by
  subst eem
  have hder : HasDerivAt (fun x ↦ a * x * (1 - x)) _ x :=
    ((hasDerivAt_id' _).const_mul a).fun_mul ((hasDerivAt_id' _).const_sub 1)
  rw [hder.deriv]
  ring

/-- For the one-parameter Margules form, the expression e − x e′ for ln γ₂ of the solvent equals ax². -/
theorem margules_log_activity_coefficient_solvent (x a em : ℝ) (hx : 0 < x) (eem : em = a * x * (1 - x)) :
    em - x * deriv (fun x ↦ a * x * (1 - x)) x = a * x ^ 2 := by
  subst eem
  have hder : HasDerivAt (fun x ↦ a * x * (1 - x)) _ x :=
    ((hasDerivAt_id' _).const_mul a).fun_mul ((hasDerivAt_id' _).const_sub 1)
  rw [hder.deriv]
  ring

/-- At x = 1/2, the Margules excess term ax(1 − x) has the value a/4. -/
theorem margules_excess_at_equimolar_composition (a : ℝ) :
    a * (1 / 2) * (1 - 1 / 2) = a / 4 := by
  ring

/-- For x > 0, the expression ln x + a(1 − x)², which is ln r₁ along the dew curve of the one-parameter Margules film, has the derivative 1/x − 2a(1 − x) with respect to x. -/
theorem margules_dew_curve_log_hf_saturation_ratio_deriv (x a : ℝ) (hx : 0 < x) :
    deriv (fun x ↦ log x + a * (1 - x) ^ 2) x = 1 / x - 2 * a * (1 - x) := by
  have hder : HasDerivAt (fun x ↦ log x + a * (1 - x) ^ 2) _ x :=
    ((hasDerivAt_id' _).log (by positivity)).fun_add ((((hasDerivAt_id' _).const_sub 1).fun_pow 2).const_mul a)
  rw [hder.deriv]
  ring

end ActivityCoefficientsAndDewCurveOf
